import Mathlib

/-!
# Hydrodynamic electron gas at a hard wall: flat surface and plasmon modes of a metal sphere

A metal's conduction electrons form a frictionless fluid with pressure speed b behind a hard wall, treated linearly and quasi-statically at angular frequency w. The relative permittivities are eb (metal background) and ed (host). wp2 = eb(w²+b²k²) is the squared plasma frequency, em = eb−wp2/w² the Drude permittivity, and 1/k the decay length of the induced conduction charge.

For a flat metal filling z < 0, Em is the normal field deep inside, Pz the conduction-electron polarisation divided by ε₀, and dflat the Feibelman parameter: the total induced charge's centroid, measured outward from the wall.

For a sphere, x is the radius, l the multipole order, Nl = l·eb+(l+1)·ed, and g stands for kx·iₗ′(kx)/iₗ(kx), with iₗ the modified spherical Bessel function. Free oscillations occur where the mode expression disp vanishes.
-/

open Real

namespace HydrodynamicElectronGasAtAHard

/-- At a flat surface, take the potential −Em·z + S·exp(kz) in the metal, with S = (eb − em)·Em/(eb·k), and the corresponding polarisation Pz. The electric displacement divided by ε₀, which is eb times the field plus Pz, then equals em·Em, independent of z. -/
theorem flat_surface_displacement_eq_drude_permittivity_mul_bulk_field (k w b eb Em z wp2 em Pz : ℝ) (hk : 0 < k) (hw : 0 < w) (hb : 0 < b) (heb : 0 < eb)
    (hEm : 0 < Em) (ewp2 : wp2 = eb * (w ^ 2 + b ^ 2 * k ^ 2)) (eem : em = eb - wp2 / w ^ 2)
    (ePz : Pz = (-(eb - em)) * Em + eb * deriv (fun z ↦ (eb - (eb - eb * (w ^ 2 + b ^ 2 * k ^ 2) / w ^ 2)) * Em / (eb * k) * exp (k * z)) z) :
    (-eb) * deriv (fun z ↦ (-Em) * z + (eb - (eb - eb * (w ^ 2 + b ^ 2 * k ^ 2) / w ^ 2)) * Em / (eb * k) * exp (k * z)) z + Pz = em * Em := by
  subst ePz eem ewp2
  have hder1 : HasDerivAt (fun z ↦ (-Em) * z + (eb - (eb - eb * (w ^ 2 + b ^ 2 * k ^ 2) / w ^ 2)) * Em / (eb * k) * exp (k * z)) _ z :=
    ((hasDerivAt_id' _).const_mul (-Em)).fun_add (((hasDerivAt_id' _).const_mul k).exp.const_mul ((eb - (eb - eb * (w ^ 2 + b ^ 2 * k ^ 2) / w ^ 2)) * Em / (eb * k)))
  have hder2 : HasDerivAt (fun z ↦ (eb - (eb - eb * (w ^ 2 + b ^ 2 * k ^ 2) / w ^ 2)) * Em / (eb * k) * exp (k * z)) _ z :=
    ((hasDerivAt_id' _).const_mul k).exp.const_mul ((eb - (eb - eb * (w ^ 2 + b ^ 2 * k ^ 2) / w ^ 2)) * Em / (eb * k))
  rw [hder1.deriv, hder2.deriv]
  ring

/-- For any positive g, the sphere's mode expression disp, multiplied by w²/Nl, equals w² − (l·wp2/Nl)·[1 + (l+1)·ed/(eb·g)]. Here l·wp2/Nl is the squared resonance frequency of local electrostatics. -/
theorem sphere_mode_expression_in_frequency_form (k w b eb ed g l Nl wp2 em disp : ℝ) (hk : 0 < k) (hw : 0 < w) (hb : 0 < b)
    (heb : 0 < eb) (hed : 0 < ed) (hg : 0 < g) (hl : 0 < l)
    (eNl : Nl = l * eb + (l + 1) * ed) (ewp2 : wp2 = eb * (w ^ 2 + b ^ 2 * k ^ 2))
    (eem : em = eb - wp2 / w ^ 2)
    (edisp : disp = l * em + (l + 1) * ed * (1 + l * (em - eb) / (eb * g))) :
    disp * w ^ 2 / Nl = w ^ 2 - l * wp2 / Nl * (1 + (l + 1) * ed / (eb * g)) := by
  subst edisp eem ewp2 eNl
  field_simp
  ring

/-- With g replaced by its leading large-radius value kx, the sphere's mode expression equals the local expression l·em + (l+1)·ed plus the size term l(l+1)(ed − em)·dflat/x. Here dflat = −ed(eb − em)/[eb(ed − em)k] is the Feibelman parameter of the flat surface. -/
theorem first_order_mode_expression_via_feibelman_parameter (k w b eb ed x l wp2 em dflat : ℝ) (hk : 0 < k) (hw : 0 < w) (hb : 0 < b) (heb : 0 < eb)
    (hed : 0 < ed) (hx : 0 < x) (hl : 0 < l) (hne : eb * (ed - em) * k ≠ 0)
    (ewp2 : wp2 = eb * (w ^ 2 + b ^ 2 * k ^ 2)) (eem : em = eb - wp2 / w ^ 2)
    (edflat : dflat = (-ed) * (eb - em) / (eb * (ed - em) * k)) :
    l * (eb - eb * (w ^ 2 + b ^ 2 * k ^ 2) / w ^ 2) + (l + 1) * ed * (1 + l * (eb - eb * (w ^ 2 + b ^ 2 * k ^ 2) / w ^ 2 - eb) / (eb * (k * x))) = l * em + (l + 1) * ed + l * (l + 1) * (ed - em) * dflat / x := by
  subst edflat eem ewp2
  grind

/-- For eb = ed = 1 and g replaced by kx, the sphere's mode expression, multiplied by w²/(2l+1), equals w² − (w² + b²k²)·[l/(2l+1)]·[1 − (l+1)(−1/k)/x]. In this case w² + b²k² is the squared plasma frequency and −1/k is the Feibelman parameter. -/
theorem first_order_vacuum_mode_expression_in_frequency_form (k w b x l : ℝ) (hk : 0 < k) (hw : 0 < w) (hb : 0 < b) (hx : 0 < x) (hl : 0 < l) :
    (l * (1 - 1 * (w ^ 2 + b ^ 2 * k ^ 2) / w ^ 2) + (l + 1) * 1 * (1 + l * (1 - 1 * (w ^ 2 + b ^ 2 * k ^ 2) / w ^ 2 - 1) / (1 * (k * x)))) * w ^ 2 / (l * 1 + (l + 1) * 1) = w ^ 2 - (w ^ 2 + b ^ 2 * k ^ 2) * (l / (2 * l + 1)) * (1 - (l + 1) * ((-1) / k) / x) := by
  field_simp
  ring

end HydrodynamicElectronGasAtAHard
